import Mathlib

/-!
# Algebra and calculus steps in the Cramér–Rao bound for cavity ring-down trace detection

A cavity ring-down signal A1·exp(−x/tt) (amplitude A1, time x, decay time tt) is sampled from time zero at intervals Δt, with known baseline and white Gaussian noise of standard deviation σ. Both A1 and tt are fitted. Put hs = Δt/tt, q = exp(−2·hs) and Sₘ = Σₖ(k·hs)ᵐqᵏ. The Cramér–Rao bound on the relative variance of unbiased estimates of tt is (σ/A1)²/W, where W = S₂ − S₁²/S₀.

For dense sampling of a record lasting X decay times, hs·Sₘ tends to the integral of uᵐ·exp(−2u) from 0 to X, called I0, I1, I2 for m = 0, 1, 2. Their closed forms, with Ex = exp(−2X), are premises. The bound then becomes GX·hs·(σ/A1)².

A trace gas filling the cavity has absorption coefficient (1/tt − 1/t0)/cs, where t0 is the decay time without it and cs the speed of light.
-/

open Real

namespace AlgebraAndCalculusStepsInThe

/-- The derivative of the signal A1·exp(−x/tt) with respect to ln tt, written as tt·d/dtt, is A1·(x/tt)·exp(−x/tt). -/
theorem signal_derivative_wrt_log_decay_time (x tt A1 : ℝ) (hx : 0 < x) (htt : 0 < tt) (hA1 : 0 < A1) :
    tt * deriv (fun tt ↦ A1 * exp ((-x) / tt)) tt = A1 * (x / tt) * exp ((-x) / tt) := by
  have hder : HasDerivAt (fun tt ↦ A1 * exp ((-x) / tt)) _ tt :=
    ((hasDerivAt_const _ (-x)).fun_div (hasDerivAt_id' _) (by positivity)).exp.const_mul A1
  rw [hder.deriv]
  field_simp
  ring

/-- Applying q·d/dq to 1/(1 − q), the closed form of S₀ for an endless record, gives q/(1 − q)², the closed form of S₁/hs. -/
theorem q_deriv_of_geometric_sum_closed_form (q : ℝ) (hq : 0 < q) (hne : 1 - q ≠ 0) (hne1 : (1 - q) ^ 2 ≠ 0) :
    q * deriv (fun q ↦ 1 / (1 - q)) q = q / (1 - q) ^ 2 := by
  have hder : HasDerivAt (fun q ↦ 1 / (1 - q)) _ q :=
    (hasDerivAt_const _ 1).fun_div ((hasDerivAt_id' _).const_sub 1) hne
  rw [hder.deriv]
  ring

/-- Applying q·d/dq to q/(1 − q)², the closed form of S₁/hs for an endless record, gives q(1 + q)/(1 − q)³, the closed form of S₂/hs². -/
theorem q_deriv_of_first_moment_closed_form (q : ℝ) (hq : 0 < q) (hne : (1 - q) ^ 2 ≠ 0) (hne1 : (1 - q) ^ 3 ≠ 0) :
    q * deriv (fun q ↦ q / (1 - q) ^ 2) q = q * (1 + q) / (1 - q) ^ 3 := by
  have hder : HasDerivAt (fun q ↦ q / (1 - q) ^ 2) _ q :=
    (hasDerivAt_id' _).fun_div (((hasDerivAt_id' _).const_sub 1).fun_pow 2) hne
  rw [hder.deriv]
  grind

/-- With the closed forms of S₀, S₁ and S₂ for an endless record inserted, W = S₂ − S₁²/S₀ equals hs²·q/(1 − q)³. -/
theorem endless_record_information_closed_form (hs q : ℝ) (hhs : 0 < hs) (hq : 0 < q) (hne : (1 - q) ^ 3 ≠ 0) (hne1 : (1 - q) ^ 2 ≠ 0) :
    hs ^ 2 * q * (1 + q) / (1 - q) ^ 3 - (hs * q / (1 - q) ^ 2) ^ 2 * (1 - q) = hs ^ 2 * q / (1 - q) ^ 3 := by
  field_simp
  ring

/-- For a densely sampled record of length X, the determinant I0·I2 − I1² equals ((1 − Ex)² − 4X²·Ex)/16. -/
theorem finite_record_determinant_closed_form (X Ex I0 I1 I2 : ℝ) (hX : 0 < X) (eEx : Ex = exp ((-2) * X)) (eI0 : I0 = (1 - Ex) / 2)
    (eI1 : I1 = (1 - (1 + 2 * X) * Ex) / 4)
    (eI2 : I2 = (1 - (1 + 2 * X + 2 * X ^ 2) * Ex) / 4) :
    I0 * I2 - I1 ^ 2 = ((1 - Ex) ^ 2 - 4 * X ^ 2 * Ex) / 16 := by
  subst eI2 eI1 eI0 eEx
  ring

/-- For a densely sampled record of length X with nonzero determinant, the factor I0/(I0·I2 − I1²) in the variance bound equals GX = 8(1 − Ex)/((1 − Ex)² − 4X²·Ex). -/
theorem finite_record_variance_factor_closed_form (X Ex GX I0 I1 I2 : ℝ) (hX : 0 < X) (hne : (1 - Ex) ^ 2 - 4 * X ^ 2 * Ex ≠ 0)
    (hne1 : I0 * I2 - I1 ^ 2 ≠ 0) (eEx : Ex = exp ((-2) * X))
    (eGX : GX = 8 * (1 - Ex) / ((1 - Ex) ^ 2 - 4 * X ^ 2 * Ex)) (eI0 : I0 = (1 - Ex) / 2)
    (eI1 : I1 = (1 - (1 + 2 * X) * Ex) / 4)
    (eI2 : I2 = (1 - (1 + 2 * X + 2 * X ^ 2) * Ex) / 4) :
    I0 / (I0 * I2 - I1 ^ 2) = GX := by
  subst eI2 eI1 eI0 eGX eEx
  grind

/-- At fixed t0, the derivative of the absorption coefficient (1/tt − 1/t0)/cs with respect to ln tt, written as tt·d/dtt, is −1/(cs·tt). -/
theorem absorption_derivative_wrt_log_decay_time (tt cs t0 : ℝ) (htt : 0 < tt) (hcs : 0 < cs) (ht0 : 0 < t0) :
    tt * deriv (fun tt ↦ (1 / tt - 1 / t0) / cs) tt = (-1) / (cs * tt) := by
  have hder : HasDerivAt (fun tt ↦ (1 / tt - 1 / t0) / cs) _ tt :=
    (((hasDerivAt_const _ 1).fun_div (hasDerivAt_id' _) (by positivity)).sub_const (1 / t0)).div_const cs
  rw [hder.deriv]
  field_simp
  ring

end AlgebraAndCalculusStepsInThe
